import Mathlib

/-!
# Counting errors in the metastability delay of a mutual-exclusion element

A mutual-exclusion element receives clock requests with period TT and, in each of NN independent trials, one port request at a random phase. A port request separated by d from the nearest clock request is contended if |d| < W, with 2W < TT, and then costs the extra delay th·ln(W/|d|); otherwise the extra delay is zero. A recorder keeps only the nn events with a delay above the threshold s00. The time constant th is estimated as the mean recorded delay minus s00. The estimated window half-width is W = (TT/2)·(nn/NN)·exp(s00/th), and the estimated mean delay over all port requests is A = (nn/NN)·th·exp(s00/th). The counting errors of nn and th are taken as uncorrelated, with variances nn·(1 − nn/NN) and th²/nn.
-/

open Real

namespace CountingErrorsInTheMetastabilityDelay

/-- First-order propagation of the variances of nn and th through ln W gives the relative variance of the window half-width W as (1 − nn/NN + (s00/th)²)/nn. -/
theorem window_half_width_relative_counting_variance (th s00 nn NN TT : ℝ) (hth : 0 < th) (hs00 : 0 < s00) (hnn : 0 < nn) (hNN : 0 < NN)
    (hTT : 0 < TT) :
    (deriv (fun nn ↦ log (TT / 2 * nn / NN * exp (s00 / th))) nn) ^ 2 * nn * (1 - nn / NN) + (deriv (fun th ↦ log (TT / 2 * nn / NN * exp (s00 / th))) th) ^ 2 * th ^ 2 / nn = (1 - nn / NN + (s00 / th) ^ 2) / nn := by
  have hder1 : HasDerivAt (fun nn ↦ log (TT / 2 * nn / NN * exp (s00 / th))) _ nn :=
    ((((hasDerivAt_id' _).const_mul (TT / 2)).div_const NN).mul_const (exp (s00 / th))).log (by positivity)
  have hder2 : HasDerivAt (fun th ↦ log (TT / 2 * nn / NN * exp (s00 / th))) _ th :=
    (((hasDerivAt_const _ s00).fun_div (hasDerivAt_id' _) (by positivity)).exp.const_mul (TT / 2 * nn / NN)).log (by positivity)
  rw [hder1.deriv, hder2.deriv]
  field_simp
  ring

/-- First-order propagation of the variances of nn and th through ln A gives the relative variance of the mean delay A over all port requests as (1 − nn/NN + (1 − s00/th)²)/nn. -/
theorem mean_delay_over_all_requests_relative_counting_variance (th s00 nn NN : ℝ) (hth : 0 < th) (hs00 : 0 < s00) (hnn : 0 < nn) (hNN : 0 < NN) :
    (deriv (fun nn ↦ log (nn / NN * th * exp (s00 / th))) nn) ^ 2 * nn * (1 - nn / NN) + (deriv (fun th ↦ log (nn / NN * th * exp (s00 / th))) th) ^ 2 * th ^ 2 / nn = (1 - nn / NN + (1 - s00 / th) ^ 2) / nn := by
  have hder1 : HasDerivAt (fun nn ↦ log (nn / NN * th * exp (s00 / th))) _ nn :=
    ((((hasDerivAt_id' _).div_const NN).mul_const th).mul_const (exp (s00 / th))).log (by positivity)
  have hder2 : HasDerivAt (fun th ↦ log (nn / NN * th * exp (s00 / th))) _ th :=
    (((hasDerivAt_id' _).const_mul (nn / NN)).fun_mul ((hasDerivAt_const _ s00).fun_div (hasDerivAt_id' _) (by positivity)).exp).log (by positivity)
  rw [hder1.deriv, hder2.deriv]
  field_simp
  ring

end CountingErrorsInTheMetastabilityDelay
